import Mathlib

/-!
# Surface redox screening of a polar film on an electrode

A wide ferroelectric film lies on an ideal electrode, with its polarisation pointing towards the electrode. Positive surface defects, or holes in the valence band at the surface, screen it by sending electrons into the electrode. Charges are uniform sheets, and the permittivity is constant.

P is the magnitude of the polarisation at zero field, ts the film thickness, ep the absolute permittivity εε₀ and w the susceptibility ε − 1. q is the magnitude of the net charge per area at each face, not counting the induced polarisation.

Each defect has charge zs and costs Cs without macroscopic field and repulsion; repulsion adds av·x²/2 per area, where x is the defect density. Om is the energy per area, −Bs its slope in x at x = 0, and As its second derivative in x. For holes, x is instead their charge per area, and Ds the transfer cost per charge at zero macroscopic field.
-/

open Real

namespace SurfaceRedoxScreeningOfAPolar

/-- For the induced polarisation w·q/(1 + w), the field energy and the elastic cost of the polarisation add up to q²/(2(1 + w)). All energies are per volume and multiplied by the vacuum permittivity. -/
theorem field_and_polarisation_energy_at_induced_polarisation (q w : ℝ) (hq : 0 < q) (hw : 0 < w) :
    (q - w * q / (1 + w)) ^ 2 / 2 + (w * q / (1 + w)) ^ 2 / (2 * w) = q ^ 2 / (2 * (1 + w)) := by
  field_simp
  ring

/-- The energy per area of a film with defects equals that of the defect-free film, minus Bs²/(2·As), plus a quadratic term in the deviation of the defect density from Bs/As. -/
theorem defect_energy_completed_square (x P zs Cs av ts ep As Bs Om : ℝ) (hx : 0 < x) (hP : 0 < P) (hzs : 0 < zs) (hCs : 0 < Cs)
    (hav : 0 < av) (hts : 0 < ts) (hep : 0 < ep) (eAs : As = zs ^ 2 * ts / ep + av)
    (eBs : Bs = zs * P * ts / ep - Cs)
    (eOm : Om = Cs * x + av * x ^ 2 / 2 + ts * (P - zs * x) ^ 2 / (2 * ep)) :
    Om = ts * P ^ 2 / (2 * ep) - Bs ^ 2 / (2 * As) + As * (x - Bs / As) ^ 2 / 2 := by
  subst eOm eBs eAs
  field_simp
  ring

/-- At a thickness of twice the threshold Cs·ep/(zs·P) plus the repulsion length av·ep/zs², the density Bs/As is P/(2·zs). This is half the defect density that would fully compensate the polarisation. -/
theorem half_compensation_at_twice_threshold_plus_repulsion_length (P zs Cs av ep : ℝ) (hP : 0 < P) (hzs : 0 < zs) (hCs : 0 < Cs) (hav : 0 < av)
    (hep : 0 < ep) :
    (zs * P * (2 * Cs * ep / (zs * P) + av * ep / zs ^ 2) / ep - Cs) / (zs ^ 2 * (2 * Cs * ep / (zs * P) + av * ep / zs ^ 2) / ep + av) = P / (2 * zs) := by
  field_simp
  ring

/-- In a film without defects, the derivative of the energy per area with respect to the hole charge per area is zero when that charge is P − ep·Ds/ts. -/
theorem hole_energy_stationary_without_defects (P ts ep Ds : ℝ) (hP : 0 < P) (hts : 0 < ts) (hep : 0 < ep) (hDs : 0 < Ds) :
    deriv (fun x ↦ Ds * x + ts * (P - x) ^ 2 / (2 * ep)) (P - ep * Ds / ts) = 0 := by
  have hder : HasDerivAt (fun x ↦ Ds * x + ts * (P - x) ^ 2 / (2 * ep)) _ (P - ep * Ds / ts) :=
    ((hasDerivAt_id' _).const_mul Ds).fun_add (((((hasDerivAt_id' _).const_sub P).fun_pow 2).const_mul ts).div_const (2 * ep))
  rw [hder.deriv]
  grind

end SurfaceRedoxScreeningOfAPolar
